import Mathlib

/-!
# Two-mask assignment of mutually conflicting contacts: the gap of the odd-cycle bound

Contacts are divided between two masks; each conflicting pair sharing a mask incurs a cost. The true minimum cost is compared with the lower bound from a linear relaxation with odd-cycle inequalities; minimum divided by bound is the integrality gap. Here all contacts conflict mutually.

At unit cost, n or v counts the contacts, and k those on one mask. The premises are the true minima Todd = (v²−2v+1)/4 for odd v and Teven = (v²−2v)/4 for even v, and the bound Lv = v(v−1)/6.

For five contacts, with one pair costing t > 0 and the other nine costing 1, the minimum min(3+t, 4) and the bound min(3+t/3, 4) are taken as given. Glow is the integrality gap for t ≤ 1, Gmid that for 1 ≤ t ≤ 3. All variables are treated as real numbers.
-/

open Real

namespace TwoMaskAssignmentOfMutuallyConflicting

/-- With k contacts on one mask and n − k on the other, the number of pairs sharing a mask, k(k − 1)/2 + (n − k)(n − k − 1)/2, equals n(n − 1)/4 + ((2k − n)² − n)/4. -/
theorem same_mask_pair_count_in_terms_of_imbalance (n k : ℝ) (hn : 0 < n) (hk : 0 < k) :
    k * (k - 1) / 2 + (n - k) * (n - k - 1) / 2 = n * (n - 1) / 4 + ((2 * k - n) ^ 2 - n) / 4 := by
  ring

/-- The true minimum for an odd number v of contacts exceeds the odd-cycle bound by Todd − Lv = (v² − 4v + 3)/12. -/
theorem minimum_minus_bound_odd_expanded (v Lv Todd : ℝ) (hv : 0 < v) (eLv : Lv = v * (v - 1) / 6)
    (eTodd : Todd = (v ^ 2 - 2 * v + 1) / 4) :
    Todd - Lv = (v ^ 2 - 4 * v + 3) / 12 := by
  subst eTodd eLv
  ring

/-- With the true minimum for an odd number v of contacts and a nonzero bound, the integrality gap Todd/Lv equals (3/2)(1 − 1/v). -/
theorem integrality_gap_odd (v Lv Todd : ℝ) (hv : 0 < v) (hne : Lv ≠ 0) (eLv : Lv = v * (v - 1) / 6)
    (eTodd : Todd = (v ^ 2 - 2 * v + 1) / 4) :
    Todd / Lv = 3 / 2 * (1 - 1 / v) := by
  subst eTodd eLv
  grind

/-- With the true minimum for an even number v of contacts, a nonzero bound and v ≠ 1, the integrality gap Teven/Lv equals (3/2)(1 − 1/(v − 1)). -/
theorem integrality_gap_even (v Lv Teven : ℝ) (hv : 0 < v) (hne : Lv ≠ 0) (hne1 : v - 1 ≠ 0)
    (eLv : Lv = v * (v - 1) / 6) (eTeven : Teven = (v ^ 2 - 2 * v) / 4) :
    Teven / Lv = 3 / 2 * (1 - 1 / (v - 1)) := by
  subst eTeven eLv
  field_simp
  ring

/-- The difference between the true minimum for an odd number v of contacts and the odd-cycle bound factors as (v − 1)(v − 3)/12. -/
theorem minimum_minus_bound_odd_factored (v Lv Todd : ℝ) (hv : 0 < v) (eLv : Lv = v * (v - 1) / 6)
    (eTodd : Todd = (v ^ 2 - 2 * v + 1) / 4) :
    Todd - Lv = (v - 1) * (v - 3) / 12 := by
  subst eTodd eLv
  ring

/-- The difference between the true minimum for an even number v of contacts and the odd-cycle bound factors as v(v − 4)/12. -/
theorem minimum_minus_bound_even_factored (v Lv Teven : ℝ) (hv : 0 < v) (eLv : Lv = v * (v - 1) / 6)
    (eTeven : Teven = (v ^ 2 - 2 * v) / 4) :
    Teven - Lv = v * (v - 4) / 12 := by
  subst eTeven eLv
  ring

/-- For five contacts with one pair of cost t, the integrality gap of the low-cost range, Glow = (3 + t)/(3 + t/3), equals 1 + 2t/(9 + t). -/
theorem five_contact_integrality_gap_low_cost (t Glow : ℝ) (ht : 0 < t) (eGlow : Glow = (3 + t) / (3 + t / 3)) :
    Glow = 1 + 2 * t / (9 + t) := by
  subst eGlow
  field_simp
  ring

/-- For five contacts with one pair of cost t, the integrality gap of the intermediate range, Gmid = 4/(3 + t/3), equals 12/(9 + t). -/
theorem five_contact_integrality_gap_intermediate_cost (t Gmid : ℝ) (ht : 0 < t) (eGmid : Gmid = 4 / (3 + t / 3)) :
    Gmid = 12 / (9 + t) := by
  subst eGmid
  field_simp
  ring

end TwoMaskAssignmentOfMutuallyConflicting
